import Mathlib

/-!
# Dopant tail in epitaxy from a well-mixed chamber

A crystal grows at constant rate rr in a well-mixed chamber with gas residence time ta. Dopant is incorporated in proportion to its gas fraction (dopant atoms per gas molecule) and does not move in the solid. The dopant feed changes at time t = 0; z is the thickness grown since then, and el = rr·ta is the thickness grown in one residence time. The dopant balance gives el·dN/dz = N_in − N for the concentration N in the solid, where N_in is the concentration corresponding to the feed. After a single downward feed step, N_in = na is the final concentration and dn is the initial concentration minus na. With an additional linear sink, b is the ratio of dopant removal by that sink to removal by the exhaust, and xa is the gas fraction when the feed is shut. All variables are positive.
-/

open Real

namespace DopantTailInEpitaxyFromA

/-- The profile N(z) = na + dn·exp(−z/(rr·ta)) after a single feed step satisfies the dopant balance in depth, rr·ta·dN/dz = na − N. -/
theorem step_profile_satisfies_dopant_balance (z ta na dn rr : ℝ) (hz : 0 < z) (hta : 0 < ta) (hna : 0 < na) (hdn : 0 < dn)
    (hrr : 0 < rr) :
    rr * ta * deriv (fun z ↦ na + dn * exp ((-(z / rr)) / ta)) z = na - (na + dn * exp ((-z) / (rr * ta))) := by
  have hder : HasDerivAt (fun z ↦ na + dn * exp ((-(z / rr)) / ta)) _ z :=
    ((((hasDerivAt_id' _).div_const rr).fun_neg.div_const ta).exp.const_mul dn).const_add na
  rw [hder.deriv]
  field_simp
  ring

/-- The profile N(z) = na + dn·exp(−z/el) falls with logarithmic slope −d(ln N)/dz = (1 − na/N)/el. -/
theorem step_profile_logarithmic_slope (z el na dn : ℝ) (hz : 0 < z) (hel : 0 < el) (hna : 0 < na) (hdn : 0 < dn) :
    -deriv (fun z ↦ log (na + dn * exp ((-z) / el))) z = (1 - na / (na + dn * exp ((-z) / el))) / el := by
  have hder : HasDerivAt (fun z ↦ log (na + dn * exp ((-z) / el))) _ z :=
    ((((hasDerivAt_id' _).fun_neg.div_const el).exp.const_mul dn).const_add na).log (by positivity)
  rw [hder.deriv]
  field_simp
  ring

/-- The gas fraction x(t) = xa·exp(−t/τ′), with time constant τ′ = ta/(1 + b), satisfies ta·dx/dt = −(1 + b)·x, the dopant balance with the feed shut and an additional sink. -/
theorem exponential_decay_satisfies_balance_with_sink (t ta xa b : ℝ) (ht : 0 < t) (hta : 0 < ta) (hxa : 0 < xa) (hb : 0 < b) :
    ta * deriv (fun t ↦ xa * exp ((-t) / (ta / (1 + b)))) t = (-(1 + b)) * xa * exp ((-t) / (ta / (1 + b))) := by
  have hder : HasDerivAt (fun t ↦ xa * exp ((-t) / (ta / (1 + b)))) _ t :=
    ((hasDerivAt_id' _).fun_neg.div_const (ta / (1 + b))).exp.const_mul xa
  rw [hder.deriv]
  field_simp

end DopantTailInEpitaxyFromA
